import Mathlib

/-!
# Steps in the Ewald summation of a neutral cell of point charges

The electrostatic energy of a neutral periodic array of point charges is made convergent by screening, exp(−κr)/r, or by weighting the cell at lattice vector R with exp(−sR²). Ewald's method writes the interaction as an integral over Gaussians exp(−r²t²) and splits it at t = al into real-space and reciprocal-space parts.

In the screened exponent, x is the pair distance r and y is κ. In the reciprocal-space term, x is the length of a nonzero reciprocal lattice vector. In the cell-weighted exponent, x and y are components, along one Cartesian axis, of R and of the separation of two charges within the cell. A neutral three-charge cell has charges qa, qb, −(qa + qb) with coordinates xa, xb, xc along one axis. In wurtzite, n1, n2 count translations along two basal lattice vectors of length a, 120° apart.
-/

open Real

namespace StepsInTheEwaldSummationOf

/-- For positive t, pair distance x and inverse screening length y, the screened exponent x²t² + y²/(4t²) equals (xt − y/(2t))² + yx. -/
theorem screened_exponent_complete_square (t x y : ℝ) (ht : 0 < t) (hx : 0 < x) (hy : 0 < y) :
    x ^ 2 * t ^ 2 + y ^ 2 / (4 * t ^ 2) = (x * t - y / (2 * t)) ^ 2 + y * x := by
  field_simp
  ring

/-- For a reciprocal lattice vector of length x > 0, the factor 2π·exp(−x²/(4·al²))/x² of its reciprocal-space term has derivative π·exp(−x²/(4·al²))/al³ with respect to the splitting parameter al > 0. -/
theorem reciprocal_term_deriv_splitting_parameter (x al : ℝ) (hx : 0 < x) (hal : 0 < al) :
    deriv (fun al ↦ 2 * π * exp ((-x ^ 2) / (4 * al ^ 2)) / x ^ 2) al = π * exp ((-x ^ 2) / (4 * al ^ 2)) / al ^ 3 := by
  have hder : HasDerivAt (fun al ↦ 2 * π * exp ((-x ^ 2) / (4 * al ^ 2)) / x ^ 2) _ al :=
    (((hasDerivAt_const _ (-x ^ 2)).fun_div (((hasDerivAt_id' _).fun_pow 2).const_mul 4) (by positivity)).exp.const_mul (2 * π)).div_const (x ^ 2)
  rw [hder.deriv]
  field_simp
  ring

/-- Along one axis, with s, t and the components x, y all positive, the cell-weighted exponent sx² + t²(y + x)² equals (s + t²) times the square of the shifted lattice component x + t²y/(s + t²), plus the term st²y²/(s + t²), which is independent of x. -/
theorem cell_weighted_exponent_complete_square (t x y s : ℝ) (ht : 0 < t) (hx : 0 < x) (hy : 0 < y) (hs : 0 < s) :
    s * x ^ 2 + t ^ 2 * (y + x) ^ 2 = (s + t ^ 2) * (x + t ^ 2 * y / (s + t ^ 2)) ^ 2 + s * t ^ 2 * y ^ 2 / (s + t ^ 2) := by
  field_simp
  ring

/-- For positive s and al, the derivative of al³/(3(s + al²)^(3/2)) with respect to al is s·al²/(s + al²)^(5/2). This is the integrand of the dipole term of the cell-weighted sum, taken at t = al. -/
theorem dipole_term_antiderivative (s al : ℝ) (hs : 0 < s) (hal : 0 < al) :
    deriv (fun al ↦ al ^ 3 / (3 * (√(s + al ^ 2)) ^ 3)) al = s * al ^ 2 / (√(s + al ^ 2)) ^ 5 := by
  have hder : HasDerivAt (fun al ↦ al ^ 3 / (3 * (√(s + al ^ 2)) ^ 3)) _ al :=
    ((hasDerivAt_id' _).fun_pow 3).fun_div ((((((hasDerivAt_id' _).fun_pow 2).const_add s).sqrt (by positivity)).fun_pow 3).const_mul 3) (by positivity)
  rw [hder.deriv]
  grind

/-- For positive s and al, the derivative of s·al⁵/(5(s + al²)^(5/2)) with respect to al is s²·al⁴/(s + al²)^(7/2). This is the integrand in the bound on the remainder beyond the dipole term, taken at t = al. -/
theorem remainder_bound_antiderivative (s al : ℝ) (hs : 0 < s) (hal : 0 < al) :
    deriv (fun al ↦ s * al ^ 5 / (5 * (√(s + al ^ 2)) ^ 5)) al = s ^ 2 * al ^ 4 / (√(s + al ^ 2)) ^ 7 := by
  have hder : HasDerivAt (fun al ↦ s * al ^ 5 / (5 * (√(s + al ^ 2)) ^ 5)) _ al :=
    (((hasDerivAt_id' _).fun_pow 5).const_mul s).fun_div ((((((hasDerivAt_id' _).fun_pow 2).const_add s).sqrt (by positivity)).fun_pow 5).const_mul 5) (by positivity)
  rw [hder.deriv]
  grind

/-- For three charges of zero total charge, the sum over ordered pairs of the product of the charges and their squared separation along one axis equals −2 times the square of the dipole moment component along that axis. -/
theorem neutral_three_charge_pair_sum_eq_neg_two_dipole_sq (qa qb xa xb xc : ℝ) :
    2 * (qa * qb * (xa - xb) ^ 2 - qa * (qa + qb) * (xa - xc) ^ 2 - qb * (qa + qb) * (xb - xc) ^ 2) = (-2) * (qa * xa + qb * xb - (qa + qb) * xc) ^ 2 := by
  ring

/-- In the wurtzite lattice, the squared basal-plane length of the fractional displacement (1/3, −1/3) shifted by positive n1 and n2 is n1² − n1·n2 + n2² + n1 − n2 + 1/3, in units of a². -/
theorem wurtzite_basal_distance_sq_expansion (n1 n2 : ℝ) (hn1 : 0 < n1) (hn2 : 0 < n2) :
    (n1 + 1 / 3) ^ 2 - (n1 + 1 / 3) * (n2 - 1 / 3) + (n2 - 1 / 3) ^ 2 = n1 ^ 2 - n1 * n2 + n2 ^ 2 + n1 - n2 + 1 / 3 := by
  ring

end StepsInTheEwaldSummationOf
